import Mathlib

/-!
# Forward Euler steps of the Deal–Grove oxidation law

In the Deal–Grove law an oxide of thickness x grows at the rate dx/dt = b/(a + 2x), where a and b are positive constants, usually written A and B. A forward Euler step of duration k > 0 takes the thickness y > 0 to y + bk/(a + 2y).

The positive numbers w0, w1, w2, w3 are four successive thickness readings, spanning a window of three steps. Their window sum is

G = (a + 2·w0)(w1 − w0) + (a + 2·w1)(w2 − w1) + (a + 2·w2)(w3 − w2).

For readings from an exact Euler run each term equals bk, but the theorems on G do not assume this. The derivatives of G are taken with respect to one reading, with a and the other readings fixed. They give the first-order sensitivity of G to an error in that reading.
-/

open Real

namespace ForwardEulerStepsOfTheDeal

/-- In one Euler step from thickness y, the quantity x² + ax increases by bk plus the square of the thickness increment bk/(a + 2y). -/
theorem euler_step_adds_squared_increment (a b y k : ℝ) (ha : 0 < a) (hb : 0 < b) (hy : 0 < y) (hk : 0 < k) :
    (y + b * k / (a + 2 * y)) ^ 2 + a * (y + b * k / (a + 2 * y)) - y ^ 2 - a * y = b * k + (b * k / (a + 2 * y)) ^ 2 := by
  field_simp
  ring

/-- The three-step window sum G equals a(w3 − w0) + w3² − w0² minus the sum of the three squared thickness increments. -/
theorem window_sum_telescopes (a w0 w1 w2 w3 : ℝ) (ha : 0 < a) (hw0 : 0 < w0) (hw1 : 0 < w1) (hw2 : 0 < w2)
    (hw3 : 0 < w3) :
    (a + 2 * w0) * (w1 - w0) + (a + 2 * w1) * (w2 - w1) + (a + 2 * w2) * (w3 - w2) = a * (w3 - w0) + w3 ^ 2 - w0 ^ 2 - (w1 - w0) ^ 2 - (w2 - w1) ^ 2 - (w3 - w2) ^ 2 := by
  ring

/-- The derivative of G with respect to the first reading w0 is −(a + 2·w0 − 2(w1 − w0)). -/
theorem window_sum_deriv_first_reading (a w0 w1 w2 w3 : ℝ) (ha : 0 < a) (hw0 : 0 < w0) (hw1 : 0 < w1) (hw2 : 0 < w2)
    (hw3 : 0 < w3) :
    deriv (fun w0 ↦ (a + 2 * w0) * (w1 - w0) + (a + 2 * w1) * (w2 - w1) + (a + 2 * w2) * (w3 - w2)) w0 = -(a + 2 * w0 - 2 * (w1 - w0)) := by
  have hder : HasDerivAt (fun w0 ↦ (a + 2 * w0) * (w1 - w0) + (a + 2 * w1) * (w2 - w1) + (a + 2 * w2) * (w3 - w2)) _ w0 :=
    (((((hasDerivAt_id' _).const_mul 2).const_add a).fun_mul ((hasDerivAt_id' _).const_sub w1)).add_const ((a + 2 * w1) * (w2 - w1))).add_const ((a + 2 * w2) * (w3 - w2))
  rw [hder.deriv]
  ring

/-- The derivative of G with respect to the interior reading w1 is 2((w2 − w1) − (w1 − w0)), twice the difference between the increment after that reading and the increment before it. -/
theorem window_sum_deriv_interior_reading (a w0 w1 w2 w3 : ℝ) (ha : 0 < a) (hw0 : 0 < w0) (hw1 : 0 < w1) (hw2 : 0 < w2)
    (hw3 : 0 < w3) :
    deriv (fun w1 ↦ (a + 2 * w0) * (w1 - w0) + (a + 2 * w1) * (w2 - w1) + (a + 2 * w2) * (w3 - w2)) w1 = 2 * (w2 - w1 - (w1 - w0)) := by
  have hder : HasDerivAt (fun w1 ↦ (a + 2 * w0) * (w1 - w0) + (a + 2 * w1) * (w2 - w1) + (a + 2 * w2) * (w3 - w2)) _ w1 :=
    ((((hasDerivAt_id' _).sub_const w0).const_mul (a + 2 * w0)).fun_add ((((hasDerivAt_id' _).const_mul 2).const_add a).fun_mul ((hasDerivAt_id' _).const_sub w2))).add_const ((a + 2 * w2) * (w3 - w2))
  rw [hder.deriv]
  ring

/-- The derivative of G with respect to the last reading w3 is a + 2·w2, where w2 is the thickness at the start of the last step. -/
theorem window_sum_deriv_last_reading (a w0 w1 w2 w3 : ℝ) (ha : 0 < a) (hw0 : 0 < w0) (hw1 : 0 < w1) (hw2 : 0 < w2)
    (hw3 : 0 < w3) :
    deriv (fun w3 ↦ (a + 2 * w0) * (w1 - w0) + (a + 2 * w1) * (w2 - w1) + (a + 2 * w2) * (w3 - w2)) w3 = a + 2 * w2 := by
  have hder : HasDerivAt (fun w3 ↦ (a + 2 * w0) * (w1 - w0) + (a + 2 * w1) * (w2 - w1) + (a + 2 * w2) * (w3 - w2)) _ w3 :=
    (((hasDerivAt_id' _).sub_const w2).const_mul (a + 2 * w2)).const_add ((a + 2 * w0) * (w1 - w0) + (a + 2 * w1) * (w2 - w1))
  rw [hder.deriv]
  ring

end ForwardEulerStepsOfTheDeal
